import Mathlib

/-!
# Electron screening of an ion density wave in a metal with hot electrons

A metal has cold ions, treated as a smooth charged fluid, and electrons in equilibrium at a fixed, uniform temperature. The electron free energy per volume is a local function of the electron density. A small static wave of wave number q changes the ion density times the ion charge number by nu·cos(qx), and the electron density by s·cos(qx). The symbol g is the derivative of the electron chemical potential with respect to electron density at fixed temperature, and w is e²/ε₀, with e the elementary charge and ε₀ the vacuum permittivity. To second order, the added free energy per volume, averaged over the wave, is the sum of a compression energy g·s²/4 and an electrostatic energy w·(nu − s)²/(4q²).
-/

open Real

namespace ElectronScreeningOfAnIonDensity

/-- At the electron amplitude s = nu/(1 + q²g/w), the compression energy rises with s at the same rate as the electrostatic energy falls. -/
theorem compression_and_electrostatic_slopes_balance (q nu g w : ℝ) (hq : 0 < q) (hnu : 0 < nu) (hg : 0 < g) (hw : 0 < w) :
    deriv (fun s ↦ g * s ^ 2 / 4) (nu / (1 + q ^ 2 * g / w)) = deriv (fun s ↦ (-w) * (nu - s) ^ 2 / (4 * q ^ 2)) (nu / (1 + q ^ 2 * g / w)) := by
  have hder1 : HasDerivAt (fun s ↦ g * s ^ 2 / 4) _ (nu / (1 + q ^ 2 * g / w)) :=
    (((hasDerivAt_id' _).fun_pow 2).const_mul g).div_const 4
  have hder2 : HasDerivAt (fun s ↦ (-w) * (nu - s) ^ 2 / (4 * q ^ 2)) _ (nu / (1 + q ^ 2 * g / w)) :=
    ((((hasDerivAt_id' _).const_sub nu).fun_pow 2).const_mul (-w)).div_const (4 * q ^ 2)
  rw [hder1.deriv, hder2.deriv]
  field_simp
  ring

/-- At the electron amplitude s = nu/(1 + q²g/w), the compression energy and the electrostatic energy add up to g·nu²/(4(1 + q²g/w)). -/
theorem free_energy_at_screening_amplitude (q nu g w : ℝ) (hq : 0 < q) (hnu : 0 < nu) (hg : 0 < g) (hw : 0 < w) :
    g * (nu / (1 + q ^ 2 * g / w)) ^ 2 / 4 + w * (nu - nu / (1 + q ^ 2 * g / w)) ^ 2 / (4 * q ^ 2) = g * nu ^ 2 / (4 * (1 + q ^ 2 * g / w)) := by
  field_simp
  ring

end ElectronScreeningOfAnIonDensity
